import Mathlib

/-!
# Active and passive areas on a cathode at imposed mean current density

A cathode surface at uniform potential is divided into active and passive areas. Cathodic current densities count as positive. The mean current density jm over the actual surface is imposed, and x is the active fraction of that surface.

In the first theorem, both local densities are assumed to grow exponentially with the magnitude of the cathodic overpotential, measured in units of the potential change that multiplies them by e. At the value es of this magnitude, the active density is exp es and the passive density is rho · exp es, where rho is the constant ratio of passive to active density. All densities there are in units of the active density at zero overpotential. xstar is the active fraction that the current balance gives at es.

In the second theorem, q is the passive density, and the active density follows from the current balance as (jm − (1 − x) · q) / x.
-/

open Real

namespace ActiveAndPassiveAreasOnA

/-- At constant mean current density, the derivative of the magnitude of the overpotential with respect to the active fraction, taken at xstar, is minus the difference between the active and passive densities, divided by the mean density. -/
theorem deriv_overpotential_magnitude_wrt_active_fraction (jm rho es xstar : ℝ) (hjm : 0 < jm) (hrho : 0 < rho) (hes : 0 < es)
    (hne : exp es - rho * exp es ≠ 0) (hne1 : xstar + (1 - xstar) * rho ≠ 0)
    (exstar : xstar = (jm - rho * exp es) / (exp es - rho * exp es)) :
    deriv (fun x ↦ log (jm / (x + (1 - x) * rho))) xstar = (-(exp es - rho * exp es)) / jm := by
  subst exstar
  have hder : HasDerivAt (fun x ↦ log (jm / (x + (1 - x) * rho))) _ ((jm - rho * exp es) / (exp es - rho * exp es)) :=
    ((hasDerivAt_const _ jm).fun_div ((hasDerivAt_id' _).fun_add (((hasDerivAt_id' _).const_sub 1).mul_const rho)) (by positivity)).log (by positivity)
  rw [hder.deriv]
  grind

/-- The estimate jm / x exceeds the active density by a fraction of the estimate equal to (1 − x) · q / jm, the passive share of the total current. -/
theorem relative_excess_of_active_density_estimate (x jm q : ℝ) (hx : 0 < x) (hjm : 0 < jm) (hq : 0 < q) :
    (jm / x - (jm - (1 - x) * q) / x) / (jm / x) = (1 - x) * q / jm := by
  field_simp
  ring

end ActiveAndPassiveAreasOnA
